import Mathlib

/-!
# Two identities for trial functions of odd symmetry: particle in a box and H₂⁺

A trial function of a given symmetry bounds from above the lowest energy level of that symmetry. The two identities below are algebraic steps in applying this principle.

For a particle in a box with walls at x = 0 and x = L, s = x/L is the reduced position. The trial function is f(s) = s(1 − s)(1 − 2s), and reflection about the midpoint sends s to 1 − s.

For H₂⁺, the protons a and b are fixed on the z axis at −d/2 and +d/2, so d is their separation. The electron has axial coordinate z and distance rho from the axis; ra and rb are its distances from the protons. Its prolate spheroidal coordinates are xis = (ra + rb)/d and etas = (ra − rb)/d. In atomic units its potential energy is −(1/ra + 1/rb).
-/

open Real

namespace TwoIdentitiesForTrialFunctionsOf

/-- For s > 0, the trial function f(s) = s(1 − s)(1 − 2s) changes sign under reflection about the midpoint of the box: f(1 − s) = −f(s). -/
theorem box_trial_function_odd_under_reflection (s : ℝ) (hs : 0 < s) :
    (1 - s) * (1 - (1 - s)) * (1 - 2 * (1 - s)) = (-s) * (1 - s) * (1 - 2 * s) := by
  ring

/-- For positive d, rho and z, with rb and xis² − etas² nonzero, the sum of the inverse electron–proton distances is 1/ra + 1/rb = (4/d)·xis/(xis² − etas²). -/
theorem inverse_distance_sum_in_prolate_spheroidal_coordinates (d rho z ra rb etas xis : ℝ) (hd : 0 < d) (hrho : 0 < rho) (hz : 0 < z) (hne : rb ≠ 0)
    (hne1 : xis ^ 2 - etas ^ 2 ≠ 0) (era : ra = √(rho ^ 2 + (z + d / 2) ^ 2))
    (erb : rb = √(rho ^ 2 + (z - d / 2) ^ 2)) (eetas : etas = (ra - rb) / d)
    (exis : xis = (ra + rb) / d) :
    1 / ra + 1 / rb = 4 / d * xis / (xis ^ 2 - etas ^ 2) := by
  subst exis eetas erb era
  grind

end TwoIdentitiesForTrialFunctionsOf
